import Mathlib

/-!
# Mass dispersion and pass band of a sector magnet

Ions of equal energy and equal charge pass through a uniform magnetic field and reach a slit. The field B is scanned, and B₀ is the field that centres a given mass on the slit. Optics is taken to first order.

rr is the bending radius of a reference ion on a semicircular orbit, and t is the relative change of ion mass from that reference at fixed field, so that the orbit diameter is 2·rr·√(1 + t). q is the square root of the ratio of the heavier to the lighter of two masses, which is also the ratio of their centre fields. hh is the half-width of the pass band in B₀/B − 1: a mass passes for |B₀/B − 1| < hh. In units of B₀ the band edges are therefore 1/(1 + hh) and 1/(1 − hh).
-/

open Real

namespace MassDispersionAndPassBandOf

/-- The derivative of the orbit diameter 2·rr·√(1 + t) with respect to the relative mass change t, taken at t = 0, is rr·(1 + 1)/2, which is the bending radius rr. -/
theorem deriv_semicircle_diameter_wrt_relative_mass (rr : ℝ) (hrr : 0 < rr) :
    deriv (fun t ↦ 2 * rr * √(1 + t)) 0 = rr * (1 + 1) / 2 := by
  have hder : HasDerivAt (fun t ↦ 2 * rr * √(1 + t)) _ 0 :=
    (((hasDerivAt_id' _).const_add 1).sqrt (by positivity)).const_mul (2 * rr)
  rw [hder.deriv]
  ring

/-- Half the ratio of mass difference to mean mass, (q² − 1)/(q² + 1), equals the difference of the two centre fields over their mean, 2(q − 1)/(q + 1), times the factor 1 − (q − 1)²/(2(q² + 1)). -/
theorem relative_mass_difference_eq_field_difference_mul_factor (q : ℝ) (hq : 0 < q) :
    (q ^ 2 - 1) / (q ^ 2 + 1) = 2 * (q - 1) / (q + 1) * (1 - (q - 1) ^ 2 / (2 * (q ^ 2 + 1))) := by
  field_simp
  ring

/-- The difference of the two edge fields divided by their mean equals 2·hh, for positive hh other than 1. -/
theorem relative_band_width_eq_two_mul_half_width (hh : ℝ) (hhh : 0 < hh) (hne : 1 / (1 - hh) + 1 / (1 + hh) ≠ 0) (hne1 : 1 - hh ≠ 0) :
    2 * (1 / (1 - hh) - 1 / (1 + hh)) / (1 / (1 - hh) + 1 / (1 + hh)) = 2 * hh := by
  field_simp
  ring

end MassDispersionAndPassBandOf
